import Mathlib

/-!
# Thermal feedback and small-signal growth in an electrothermal memristor

A niobium oxide threshold switch has a conducting core at a single temperature x. Its resistance is proportional to exp(q/x), where q is the trap barrier divided by the Boltzmann constant. Joule heat leaves by Newton cooling to surroundings at temperature x0. A constant-current source feeds the device, with a capacitance cp in parallel.

At the bias point, R1 is the resistance v/i, a1 is the dimensionless activity parameter q(x − x0)/x², and t1 is the core's heat capacity divided by its thermal conductance. Small signals vary as exp(s·time), with s taken real and positive here, and Zs is the small-signal impedance of the device alone.
-/

open Real

namespace ThermalFeedbackAndSmallSignalGrowth

/-- The derivative of the activity parameter q(x − x0)/x² with respect to the core temperature x is q(2x0 − x)/x³. -/
theorem deriv_activity_parameter_wrt_temperature (x x0 q : ℝ) (hx : 0 < x) (hx0 : 0 < x0) (hq : 0 < q) :
    deriv (fun x ↦ q * (x - x0) / x ^ 2) x = q * (2 * x0 - x) / x ^ 3 := by
  have hder : HasDerivAt (fun x ↦ q * (x - x0) / x ^ 2) _ x :=
    (((hasDerivAt_id' _).sub_const x0).const_mul q).fun_div ((hasDerivAt_id' _).fun_pow 2) (by positivity)
  rw [hder.deriv]
  field_simp
  ring

/-- For the device impedance Zs with a parallel capacitance cp, the expression 1 + s·cp·Zs multiplied by the denominator of Zs equals a quadratic polynomial in s. -/
theorem circuit_condition_times_impedance_denominator_eq_quadratic (s cp a1 t1 R1 Zs : ℝ) (hs : 0 < s) (hcp : 0 < cp) (ha1 : 0 < a1) (ht1 : 0 < t1)
    (hR1 : 0 < R1) (eZs : Zs = R1 * (s * t1 + 1 - a1) / (s * t1 + 1 + a1)) :
    (1 + s * cp * Zs) * (s * t1 + 1 + a1) = R1 * cp * t1 * s ^ 2 + (t1 - R1 * cp * (a1 - 1)) * s + 1 + a1 := by
  subst eZs
  field_simp
  ring

/-- The growth rate of small oscillations, ((a1 − 1)/t1 − 1/(R1·cp))/2, has the derivative 1/(2·R1·cp²) with respect to the parallel capacitance cp. -/
theorem deriv_oscillation_growth_rate_wrt_capacitance (cp a1 t1 R1 : ℝ) (hcp : 0 < cp) (ha1 : 0 < a1) (ht1 : 0 < t1) (hR1 : 0 < R1) :
    deriv (fun cp ↦ ((a1 - 1) / t1 - 1 / (R1 * cp)) / 2) cp = 1 / (2 * R1 * cp ^ 2) := by
  have hder : HasDerivAt (fun cp ↦ ((a1 - 1) / t1 - 1 / (R1 * cp)) / 2) _ cp :=
    (((hasDerivAt_const _ 1).fun_div ((hasDerivAt_id' _).const_mul R1) (by positivity)).const_sub ((a1 - 1) / t1)).div_const 2
  rw [hder.deriv]
  field_simp
  ring

end ThermalFeedbackAndSmallSignalGrowth
